import Mathlib

/-!
# Contaminant leak through a tube against a hydrogen counterflow

A dilute contaminant diffuses up a straight tube of length L against hydrogen flowing down at uniform speed u. Its diffusivity in hydrogen is D, and z is the height above the lower end. The number density is held at c0 at z = 0 and at zero at z = L. The walls neither take up nor release contaminant, and the temperature is uniform. In the steady state, prof is the number density at height z, and flux is the contaminant flux per unit area, counted positive upward. P stands for the Péclet number uL/D, and P/(exp P − 1) is the relative leak, the steady flux divided by its value in still gas. Deviations from the steady profile decay in modes, the slowest at the rate π²D/L² + u²/(4D).
-/

open Real

namespace ContaminantLeakThroughATubeAgainst

/-- At every height z > 0, the upward diffusive flux of the given density profile minus the downward drift u · prof equals the constant flux u c0/(exp(uL/D) − 1). -/
theorem steady_profile_satisfies_flux_equation (u D L z c0 flux prof : ℝ) (hu : 0 < u) (hD : 0 < D) (hL : 0 < L) (hz : 0 < z)
    (hc0 : 0 < c0) (hne : exp (u * L / D) - 1 ≠ 0)
    (eflux : flux = u * c0 / (exp (u * L / D) - 1))
    (eprof : prof = c0 * (exp (u * (L - z) / D) - 1) / (exp (u * L / D) - 1)) :
    (-D) * deriv (fun z ↦ c0 * (exp (u * (L - z) / D) - 1) / (exp (u * L / D) - 1)) z - u * prof = flux := by
  subst eprof eflux
  have hder : HasDerivAt (fun z ↦ c0 * (exp (u * (L - z) / D) - 1) / (exp (u * L / D) - 1)) _ z :=
    ((((((hasDerivAt_id' _).const_sub L).const_mul u).div_const D).exp.sub_const 1).const_mul c0).div_const (exp (u * L / D) - 1)
  rw [hder.deriv]
  field_simp
  ring

/-- At z = 0 the density profile takes the value c0. -/
theorem steady_profile_at_entrance (u D L c0 : ℝ) (hu : 0 < u) (hD : 0 < D) (hL : 0 < L) (hc0 : 0 < c0)
    (hne : exp (u * L / D) - 1 ≠ 0) :
    c0 * (exp (u * (L - 0) / D) - 1) / (exp (u * L / D) - 1) = c0 := by
  field_simp
  ring

/-- At z = L the density profile is zero. -/
theorem steady_profile_vanishes_at_sink (u D L c0 : ℝ) (hu : 0 < u) (hD : 0 < D) (hL : 0 < L) (hc0 : 0 < c0)
    (hne : exp (u * L / D) - 1 ≠ 0) :
    c0 * (exp (u * (L - L) / D) - 1) / (exp (u * L / D) - 1) = 0 := by
  norm_num

/-- The ratio of the leading large-P form P exp(−P) to the relative leak P/(exp P − 1) is 1 − exp(−P). -/
theorem ratio_of_leading_form_to_relative_leak (P : ℝ) (hP : 0 < P) (hne : P / (exp P - 1) ≠ 0) (hne1 : exp P - 1 ≠ 0) :
    P * exp (-P) / (P / (exp P - 1)) = 1 - exp (-P) := by
  simp only [Real.exp_add, Real.exp_sub, Real.exp_neg]
  field_simp

/-- With the hydrogen flow reversed, so that P is replaced by −P, the relative leak equals P/(1 − exp(−P)). -/
theorem relative_leak_for_reversed_flow (P : ℝ) (hP : 0 < P) (hne : exp (-P) - 1 ≠ 0) (hne1 : 1 - exp (-P) ≠ 0) :
    (-P) / (exp (-P) - 1) = P / (1 - exp (-P)) := by
  field_simp
  ring

/-- For a contaminant with diffusivity uL/(2π), the decay rate of the slowest mode is πu/L. -/
theorem slowest_mode_decay_rate_at_special_diffusivity (u L : ℝ) (hu : 0 < u) (hL : 0 < L) :
    π ^ 2 * (u * L / (2 * π)) / L ^ 2 + u ^ 2 / (4 * (u * L / (2 * π))) = π * u / L := by
  field_simp
  ring

end ContaminantLeakThroughATubeAgainst
